import Mathlib

/-!
# Electrophoretic correction: charge of an atmosphere shell and flow around a translating sphere

An applied field pulls on an ion's atmosphere, whose spherical shells drag the solvent and slow the ion.

The ion has charge q (here positive); a is the distance of closest approach, k the inverse Debye length, ep the solvent permittivity and r the distance from the ion's centre. The Debye–Hückel potential psi and the atmosphere's charge density rho = −ep·k²·psi are premises.

The solvent is Newtonian with viscosity et. Outside a sphere of radius sh (the ion or one shell) translating at speed U, the flow is taken as u_r = f(r)·cos(th), u_θ = −g(r)·sin(th), with pressure p = 3·et·sh·U·cos(th)/(2r²). Here th is the polar angle from the direction of motion, f(r) = U·(3·sh/(2r) − sh³/(2r³)) and g(r) = U·(3·sh/(4r) + sh³/(4r³)). The normal and shear stresses on the sphere's surface are srr and srt.
-/

open Real

namespace ElectrophoreticCorrectionChargeOfAnAtmosphere

/-- For the Debye–Hückel potential, the atmosphere's charge per unit radius, 4π·r²·rho, equals −q·k²·r·exp(−k(r − a))/(1 + k·a). -/
theorem atmosphere_charge_per_unit_radius (r a k q ep psi rho : ℝ) (hr : 0 < r) (ha : 0 < a) (hk : 0 < k) (hq : 0 < q)
    (hep : 0 < ep) (epsi : psi = q * exp ((-k) * (r - a)) / (4 * π * ep * r * (1 + k * a)))
    (erho : rho = (-ep) * k ^ 2 * psi) :
    4 * π * r ^ 2 * rho = (-q) * k ^ 2 * r * exp ((-k) * (r - a)) / (1 + k * a) := by
  subst erho epsi
  field_simp

/-- Off the polar axis, the flow around the translating sphere satisfies the incompressibility condition: the radial term of its divergence equals minus the polar term. -/
theorem sphere_flow_is_divergence_free (r sh U th : ℝ) (hr : 0 < r) (hsh : 0 < sh) (hU : 0 < U) (hth : 0 < th)
    (hne : r * sin th ≠ 0) :
    deriv (fun r ↦ r ^ 2 * (U * (3 * sh / (2 * r) - sh ^ 3 / (2 * r ^ 3)) * cos th)) r / r ^ 2 = (-deriv (fun th ↦ sin th * ((-(U * (3 * sh / (4 * r) + sh ^ 3 / (4 * r ^ 3)))) * sin th)) th) / (r * sin th) := by
  have hder1 : HasDerivAt (fun r ↦ r ^ 2 * (U * (3 * sh / (2 * r) - sh ^ 3 / (2 * r ^ 3)) * cos th)) _ r :=
    ((hasDerivAt_id' _).fun_pow 2).fun_mul (((((hasDerivAt_const _ (3 * sh)).fun_div ((hasDerivAt_id' _).const_mul 2) (by positivity)).fun_sub ((hasDerivAt_const _ (sh ^ 3)).fun_div (((hasDerivAt_id' _).fun_pow 3).const_mul 2) (by positivity))).const_mul U).mul_const (cos th))
  have hder2 : HasDerivAt (fun th ↦ sin th * ((-(U * (3 * sh / (4 * r) + sh ^ 3 / (4 * r ^ 3)))) * sin th)) _ th :=
    (hasDerivAt_id' _).sin.fun_mul ((hasDerivAt_id' _).sin.const_mul (-(U * (3 * sh / (4 * r) + sh ^ 3 / (4 * r ^ 3)))))
  rw [hder1.deriv, hder2.deriv]
  grind

/-- At the surface r = sh, the radial velocity profile f equals the sphere's speed U. -/
theorem radial_velocity_profile_at_surface_eq_sphere_speed (sh U : ℝ) (hsh : 0 < sh) (hU : 0 < U) :
    U * (3 * sh / (2 * sh) - sh ^ 3 / (2 * sh ^ 3)) = U := by
  field_simp
  ring

/-- At the surface r = sh, the polar velocity profile g equals the sphere's speed U. -/
theorem polar_velocity_profile_at_surface_eq_sphere_speed (sh U : ℝ) (hsh : 0 < sh) (hU : 0 < U) :
    U * (3 * sh / (4 * sh) + sh ^ 3 / (4 * sh ^ 3)) = U := by
  field_simp
  ring

/-- On the sphere's surface, the normal stress srr = −p + 2·et·∂u_r/∂r equals −3·et·U·cos(th)/(2·sh). -/
theorem normal_stress_on_translating_sphere (sh et U th srr : ℝ) (hsh : 0 < sh) (het : 0 < et) (hU : 0 < U) (hth : 0 < th)
    (esrr : srr = (-(et * (3 * sh * U / (2 * sh ^ 2)) * cos th)) + 2 * et * deriv (fun r ↦ U * (3 * sh / (2 * r) - sh ^ 3 / (2 * r ^ 3)) * cos th) sh) :
    srr = (-3) * et * U * cos th / (2 * sh) := by
  subst esrr
  have hder : HasDerivAt (fun r ↦ U * (3 * sh / (2 * r) - sh ^ 3 / (2 * r ^ 3)) * cos th) _ sh :=
    ((((hasDerivAt_const _ (3 * sh)).fun_div ((hasDerivAt_id' _).const_mul 2) (by positivity)).fun_sub ((hasDerivAt_const _ (sh ^ 3)).fun_div (((hasDerivAt_id' _).fun_pow 3).const_mul 2) (by positivity))).const_mul U).mul_const (cos th)
  rw [hder.deriv]
  field_simp
  ring

/-- On the sphere's surface, the shear stress srt = et·(r·∂(u_θ/r)/∂r + (1/r)·∂u_r/∂th) equals 3·et·U·sin(th)/(2·sh). -/
theorem shear_stress_on_translating_sphere (sh et U th srt : ℝ) (hsh : 0 < sh) (het : 0 < et) (hU : 0 < U) (hth : 0 < th)
    (esrt : srt = et * (sh * deriv (fun r ↦ (-(U * (3 * sh / (4 * r) + sh ^ 3 / (4 * r ^ 3)))) * sin th / r) sh + deriv (fun th ↦ U * (3 * sh / (2 * sh) - sh ^ 3 / (2 * sh ^ 3)) * cos th) th / sh)) :
    srt = 3 * et * U * sin th / (2 * sh) := by
  subst esrt
  have hder1 : HasDerivAt (fun r ↦ (-(U * (3 * sh / (4 * r) + sh ^ 3 / (4 * r ^ 3)))) * sin th / r) _ sh :=
    (((((hasDerivAt_const _ (3 * sh)).fun_div ((hasDerivAt_id' _).const_mul 4) (by positivity)).fun_add ((hasDerivAt_const _ (sh ^ 3)).fun_div (((hasDerivAt_id' _).fun_pow 3).const_mul 4) (by positivity))).const_mul U).fun_neg.mul_const (sin th)).fun_div (hasDerivAt_id' _) (by positivity)
  have hder2 : HasDerivAt (fun th ↦ U * (3 * sh / (2 * sh) - sh ^ 3 / (2 * sh ^ 3)) * cos th) _ th :=
    (hasDerivAt_id' _).cos.const_mul (U * (3 * sh / (2 * sh) - sh ^ 3 / (2 * sh ^ 3)))
  rw [hder1.deriv, hder2.deriv]
  field_simp
  ring

end ElectrophoreticCorrectionChargeOfAnAtmosphere
